import Mathlib

/-!
# Retiming a ring of gates: register count and the gap to ideal clock skew

A clocked circuit is a directed graph of indivisible gates, with ideal registers on its edges. Retiming keeps one clock phase and moves registers: each gate gets an integer label, and an edge's register count gains the label of its head and loses that of its tail. Ideal skew instead gives each register its own clock offset; its best period is the maximum over cycles of delay divided by register count.

In a three-gate cycle, r1, r2, r3 are the labels of gates 1, 2, 3, and w1, w2, w3 are the original register counts on edges 1→2, 2→3, 3→1.

In a ring of q·w + 1 equal gates, each of delay d, with w registers (q, w positive integers), the best periods are taken as given: (q + 1)·d for retiming and (q·w + 1)·d/w for ideal skew. The theorems treat all quantities as real numbers.
-/

open Real

namespace RetimingARingOfGatesRegister

/-- Around a cycle of three gates, the retimed register counts of the edges add up to the original total w1 + w2 + w3. -/
theorem retiming_preserves_register_count_on_three_gate_cycle (r1 r2 r3 w1 w2 w3 : ℝ) :
    w1 + r2 - r1 + (w2 + r3 - r2) + (w3 + r1 - r3) = w1 + w2 + w3 := by
  ring

/-- For positive q, w and d, the ring's retimed period (q + 1)·d minus its ideal-skew period (q·w + 1)·d/w equals d·(1 − 1/w). -/
theorem ring_retimed_period_minus_skew_period (q w d : ℝ) (hq : 0 < q) (hw : 0 < w) (hd : 0 < d) :
    (q + 1) * d - (q * w + 1) * d / w = d * (1 - 1 / w) := by
  field_simp
  ring

end RetimingARingOfGatesRegister
